import Mathlib

/-!
# Ge nuclei on SiO₂ after one deposition step and one etch step

Hemispherical Ge nuclei form on flat SiO₂ during a deposition step of length td, at a constant rate J per unit time and unit oxide area. Each starts with radius zero, and its radius grows at the constant rate v. An etch step of length te follows, in which no nuclei form and every exposed Ge surface recedes along its normal at the constant rate w. The oxide is not etched, and the nuclei are treated as isolated.

For a single nucleus, r is the radius at the start of the etch and t is the elapsed etch time, so its radius is r − w·t while this is positive. The largest surviving radius is R = v·td − w·te. For R > 0, the coverage, the mean fraction of oxide area under the bases of the nuclei, is πJR³/(3v).
-/

open Real

namespace GeNucleiOnSioAfterOne

/-- For a hemisphere of radius r − w·t, the derivative of the volume (2π/3)(r − w·t)³ with respect to the time t equals −w times the exposed area 2π(r − w·t)². -/
theorem hemisphere_volume_rate_eq_neg_etch_rate_mul_exposed_area (w r t : ℝ) (hw : 0 < w) (hr : 0 < r) (ht : 0 < t) :
    deriv (fun t ↦ 2 * π / 3 * (r - w * t) ^ 3) t = (-w) * 2 * π * (r - w * t) ^ 2 := by
  have hder : HasDerivAt (fun t ↦ 2 * π / 3 * (r - w * t) ^ 3) _ t :=
    ((((hasDerivAt_id' _).const_mul w).const_sub r).fun_pow 3).const_mul (2 * π / 3)
  rw [hder.deriv]
  ring

/-- With R = v·td − w·te, the expression πJR³/(3v), which is the residual coverage while R > 0, has the derivative −πJwR²/v with respect to the etch time te. -/
theorem coverage_derivative_with_respect_to_etch_time (J v w td te : ℝ) (hJ : 0 < J) (hv : 0 < v) (hw : 0 < w) (htd : 0 < td) (hte : 0 < te) :
    deriv (fun te ↦ π * J * (v * td - w * te) ^ 3 / (3 * v)) te = (-π) * J * w * (v * td - w * te) ^ 2 / v := by
  have hder : HasDerivAt (fun te ↦ π * J * (v * td - w * te) ^ 3 / (3 * v)) _ te :=
    (((((hasDerivAt_id' _).const_mul w).const_sub (v * td)).fun_pow 3).const_mul (π * J)).div_const (3 * v)
  rw [hder.deriv]
  ring

end GeNucleiOnSioAfterOne
